import Mathlib

/-!
# Error propagation for ion energies and electron transmission inferred from a charged trench floor

Singly charged ions enter an oxide trench vertically, with energies distributed uniformly by flux between E₁ and E₂. An ion reaches the floor at potential U, relative to the surrounding surface, if its energy exceeds e·U (e: elementary charge). Ions and electrons enter at equal rates; a fixed fraction T of the electrons reaches the floor. Deflection, collisions, secondary emission and leakage are neglected.

With the floor held at U₁ and U₂, ion fractions p1 and p2 arrive. A floating floor settles at V, where the arriving ion fraction equals T. The energies u1 = e·U₁, u2 = e·U₂ and v = e·V lie between E₁ and E₂. The inferred parameters are

E₂ = u1 + p1(u2−u1)/(p1−p2),
E₁ = u1 − (1−p1)(u2−u1)/(p1−p2),
T = (E₂−v)/(E₂−E₁).

Their partial derivatives are the coefficients of first-order error propagation.
-/

open Real

namespace ErrorPropagationForIonEnergiesAnd

/-- The partial derivative of the inferred upper ion energy E₂ with respect to the arriving fraction p1 is −p2(u2 − u1)/(p1 − p2)². -/
theorem upper_ion_energy_deriv_first_fraction (p1 p2 u1 u2 : ℝ) (hp1 : 0 < p1) (hp2 : 0 < p2) (hu1 : 0 < u1) (hu2 : 0 < u2)
    (hne : p1 - p2 ≠ 0) (hne1 : (p1 - p2) ^ 2 ≠ 0) :
    deriv (fun p1 ↦ u1 + p1 * (u2 - u1) / (p1 - p2)) p1 = (-p2) * (u2 - u1) / (p1 - p2) ^ 2 := by
  have hder : HasDerivAt (fun p1 ↦ u1 + p1 * (u2 - u1) / (p1 - p2)) _ p1 :=
    (((hasDerivAt_id' _).mul_const (u2 - u1)).fun_div ((hasDerivAt_id' _).sub_const p2) hne).const_add u1
  rw [hder.deriv]
  ring

/-- The partial derivative of the inferred upper ion energy E₂ with respect to the arriving fraction p2 is p1(u2 − u1)/(p1 − p2)². -/
theorem upper_ion_energy_deriv_second_fraction (p1 p2 u1 u2 : ℝ) (hp1 : 0 < p1) (hp2 : 0 < p2) (hu1 : 0 < u1) (hu2 : 0 < u2)
    (hne : p1 - p2 ≠ 0) (hne1 : (p1 - p2) ^ 2 ≠ 0) :
    deriv (fun p2 ↦ u1 + p1 * (u2 - u1) / (p1 - p2)) p2 = p1 * (u2 - u1) / (p1 - p2) ^ 2 := by
  have hder : HasDerivAt (fun p2 ↦ u1 + p1 * (u2 - u1) / (p1 - p2)) _ p2 :=
    ((hasDerivAt_const _ (p1 * (u2 - u1))).fun_div ((hasDerivAt_id' _).const_sub p1) hne).const_add u1
  rw [hder.deriv]
  ring

/-- The partial derivative of the inferred lower ion energy E₁ with respect to the arriving fraction p1 is (1 − p2)(u2 − u1)/(p1 − p2)². -/
theorem lower_ion_energy_deriv_first_fraction (p1 p2 u1 u2 : ℝ) (hp1 : 0 < p1) (hp2 : 0 < p2) (hu1 : 0 < u1) (hu2 : 0 < u2)
    (hne : p1 - p2 ≠ 0) (hne1 : (p1 - p2) ^ 2 ≠ 0) :
    deriv (fun p1 ↦ u1 - (1 - p1) * (u2 - u1) / (p1 - p2)) p1 = (1 - p2) * (u2 - u1) / (p1 - p2) ^ 2 := by
  have hder : HasDerivAt (fun p1 ↦ u1 - (1 - p1) * (u2 - u1) / (p1 - p2)) _ p1 :=
    ((((hasDerivAt_id' _).const_sub 1).mul_const (u2 - u1)).fun_div ((hasDerivAt_id' _).sub_const p2) hne).const_sub u1
  rw [hder.deriv]
  ring

/-- The partial derivative of the inferred lower ion energy E₁ with respect to the arriving fraction p2 is −(1 − p1)(u2 − u1)/(p1 − p2)². -/
theorem lower_ion_energy_deriv_second_fraction (p1 p2 u1 u2 : ℝ) (hp1 : 0 < p1) (hp2 : 0 < p2) (hu1 : 0 < u1) (hu2 : 0 < u2)
    (hne : p1 - p2 ≠ 0) (hne1 : (p1 - p2) ^ 2 ≠ 0) :
    deriv (fun p2 ↦ u1 - (1 - p1) * (u2 - u1) / (p1 - p2)) p2 = (-(1 - p1)) * (u2 - u1) / (p1 - p2) ^ 2 := by
  have hder : HasDerivAt (fun p2 ↦ u1 - (1 - p1) * (u2 - u1) / (p1 - p2)) _ p2 :=
    ((hasDerivAt_const _ ((1 - p1) * (u2 - u1))).fun_div ((hasDerivAt_id' _).const_sub p1) hne).const_sub u1
  rw [hder.deriv]
  ring

/-- With E₁ and E₂ expressed through the data at the two held potentials, the partial derivative of the inferred electron transmission T = (E₂ − v)/(E₂ − E₁) with respect to the arriving fraction p2 is (v − u1)/(u2 − u1). -/
theorem electron_transmission_deriv_second_fraction (p1 p2 u1 u2 v : ℝ) (hp1 : 0 < p1) (hp2 : 0 < p2) (hu1 : 0 < u1) (hu2 : 0 < u2)
    (hv : 0 < v)
    (hne : u1 + p1 * (u2 - u1) / (p1 - p2) - (u1 - (1 - p1) * (u2 - u1) / (p1 - p2)) ≠ 0)
    (hne1 : p1 - p2 ≠ 0) (hne2 : u2 - u1 ≠ 0) :
    deriv (fun p2 ↦ (u1 + p1 * (u2 - u1) / (p1 - p2) - v) / (u1 + p1 * (u2 - u1) / (p1 - p2) - (u1 - (1 - p1) * (u2 - u1) / (p1 - p2)))) p2 = (v - u1) / (u2 - u1) := by
  have hder : HasDerivAt (fun p2 ↦ (u1 + p1 * (u2 - u1) / (p1 - p2) - v) / (u1 + p1 * (u2 - u1) / (p1 - p2) - (u1 - (1 - p1) * (u2 - u1) / (p1 - p2)))) _ p2 :=
    ((((hasDerivAt_const _ (p1 * (u2 - u1))).fun_div ((hasDerivAt_id' _).const_sub p1) hne1).const_add u1).sub_const v).fun_div ((((hasDerivAt_const _ (p1 * (u2 - u1))).fun_div ((hasDerivAt_id' _).const_sub p1) hne1).const_add u1).fun_sub (((hasDerivAt_const _ ((1 - p1) * (u2 - u1))).fun_div ((hasDerivAt_id' _).const_sub p1) hne1).const_sub u1)) hne
  rw [hder.deriv]
  grind

/-- The partial derivative of the inferred electron transmission T with respect to v, the floating potential multiplied by e, is −(p1 − p2)/(u2 − u1). -/
theorem electron_transmission_deriv_floating_potential_energy (p1 p2 u1 u2 v : ℝ) (hp1 : 0 < p1) (hp2 : 0 < p2) (hu1 : 0 < u1) (hu2 : 0 < u2)
    (hv : 0 < v)
    (hne : u1 + p1 * (u2 - u1) / (p1 - p2) - (u1 - (1 - p1) * (u2 - u1) / (p1 - p2)) ≠ 0)
    (hne1 : p1 - p2 ≠ 0) (hne2 : u2 - u1 ≠ 0) :
    deriv (fun v ↦ (u1 + p1 * (u2 - u1) / (p1 - p2) - v) / (u1 + p1 * (u2 - u1) / (p1 - p2) - (u1 - (1 - p1) * (u2 - u1) / (p1 - p2)))) v = (-(p1 - p2)) / (u2 - u1) := by
  have hder : HasDerivAt (fun v ↦ (u1 + p1 * (u2 - u1) / (p1 - p2) - v) / (u1 + p1 * (u2 - u1) / (p1 - p2) - (u1 - (1 - p1) * (u2 - u1) / (p1 - p2)))) _ v :=
    ((hasDerivAt_id' _).const_sub (u1 + p1 * (u2 - u1) / (p1 - p2))).div_const (u1 + p1 * (u2 - u1) / (p1 - p2) - (u1 - (1 - p1) * (u2 - u1) / (p1 - p2)))
  rw [hder.deriv]
  grind

end ErrorPropagationForIonEnergiesAnd
